import Mathlib

/-!
# Density lag in Born–Oppenheimer dynamics: damping and stability of a vibrational mode

A harmonic mode (angular frequency ω, curvature k) follows Born–Oppenheimer Verlet dynamics with step Δt. Each self-consistent-field cycle starts from the previous density and multiplies its error by cc (0 < cc < 1); the force is linear in this error. The density lags by τ = Δt·cc/(1−cc). Write th = ωΔt, xx = ωτ and ka = K/k, where K is the stiffness removed by density relaxation.

Solutions proportional to zⁿ at step n require P(z) = 0, where
P(z) = ((z−1)²+th²·z)(z−cc) + ka·th²·cc·z(z−1).
With f(z) = z(1−z)/((1−z)²+th²·z), the squared amplitude decays at weak coupling at the rate ka·ω·th·f(cc).

Here Pz = P(zz), fz = f(zz), co0 = P(0), and bb parametrises z = 1/(1+bb). Zs is a trial root parametrised by ss, with scaled residual Ys. Position and velocity/ω are qq, vv before a Verlet step and qn, vn after it.
-/

open Real

namespace DensityLagInBornOppenheimerDynamics

/-- For zz > 0, the characteristic cubic P(zz) divided by the nonzero factor cc·((1−zz)² + th²·zz) equals zz/cc − 1 − ka·th²·f(zz). -/
theorem characteristic_cubic_in_decay_rate_form (cc th ka zz Pz fz : ℝ) (hcc : 0 < cc) (hth : 0 < th) (hka : 0 < ka) (hzz : 0 < zz)
    (hne : (1 - zz) ^ 2 + th ^ 2 * zz ≠ 0) (hne1 : cc * ((1 - zz) ^ 2 + th ^ 2 * zz) ≠ 0)
    (ePz : Pz = ((zz - 1) ^ 2 + th ^ 2 * zz) * (zz - cc) + ka * th ^ 2 * cc * zz * (zz - 1))
    (efz : fz = zz * (1 - zz) / ((1 - zz) ^ 2 + th ^ 2 * zz)) :
    Pz / (cc * ((1 - zz) ^ 2 + th ^ 2 * zz)) = zz / cc - 1 - ka * th ^ 2 * fz := by
  subst efz ePz
  field_simp
  ring

/-- At z = xx/(xx+th), which is the contraction factor expressed through the dimensionless lag xx, the factor th·f(z) of the weak-coupling rate equals xx/(1 + th·xx + xx²). -/
theorem weak_coupling_rate_factor_in_terms_of_lag (th xx : ℝ) (hth : 0 < th) (hxx : 0 < xx)
    (hne : (1 - xx / (xx + th)) ^ 2 + th ^ 2 * (xx / (xx + th)) ≠ 0) :
    th * (xx / (xx + th) * (1 - xx / (xx + th)) / ((1 - xx / (xx + th)) ^ 2 + th ^ 2 * (xx / (xx + th)))) = xx / (1 + th * xx + xx ^ 2) := by
  field_simp
  ring

/-- With the lag xx = th·cc/(1−cc), the terms th·xx + xx² in the denominator of the weak-coupling rate equal cc·th²/(1−cc)². -/
theorem lag_terms_in_terms_of_contraction_factor (cc th : ℝ) (hcc : 0 < cc) (hth : 0 < th) (hne : 1 - cc ≠ 0) (hne1 : (1 - cc) ^ 2 ≠ 0) :
    th * (th * cc / (1 - cc)) + (th * cc / (1 - cc)) ^ 2 = cc * th ^ 2 / (1 - cc) ^ 2 := by
  field_simp
  ring

/-- At the trial root Zs = cc·(1 + ka·th²·cc·ss), the characteristic cubic equals ka·th²·cc²·Ys, where Ys = ss·((1−Zs)² + th²·Zs) − (1 + ka·th²·cc·ss)(1−Zs). -/
theorem characteristic_cubic_at_trial_root (cc th ka ss Zs Ys : ℝ) (hcc : 0 < cc) (hth : 0 < th) (hka : 0 < ka) (hss : 0 < ss)
    (eZs : Zs = cc * (1 + ka * th ^ 2 * cc * ss))
    (eYs : Ys = ss * ((1 - Zs) ^ 2 + th ^ 2 * Zs) - (1 + ka * th ^ 2 * cc * ss) * (1 - Zs)) :
    ((Zs - 1) ^ 2 + th ^ 2 * Zs) * (Zs - cc) + ka * th ^ 2 * cc * Zs * (Zs - 1) = ka * th ^ 2 * cc ^ 2 * Ys := by
  subst eYs eZs
  ring

/-- In the frozen-density limit cc = 1, the characteristic cubic is the product of zz − 1 and (zz−1)² + (1+ka)·th²·zz, the characteristic polynomial of a Verlet oscillator with curvature (1+ka)·k. -/
theorem characteristic_cubic_factorises_for_frozen_density (th ka zz : ℝ) (hth : 0 < th) (hka : 0 < ka) (hzz : 0 < zz) :
    ((zz - 1) ^ 2 + th ^ 2 * zz) * (zz - 1) + ka * th ^ 2 * 1 * zz * (zz - 1) = (zz - 1) * ((zz - 1) ^ 2 + (1 + ka) * th ^ 2 * zz) := by
  ring

/-- For bb > 0, the substitution z = 1/(1+bb) turns f(z) into 1/(bb + th² + th²/bb). -/
theorem rate_function_after_substitution (th bb : ℝ) (hth : 0 < th) (hbb : 0 < bb)
    (hne : (1 - 1 / (1 + bb)) ^ 2 + th ^ 2 * (1 / (1 + bb)) ≠ 0) :
    1 / (1 + bb) * (1 - 1 / (1 + bb)) / ((1 - 1 / (1 + bb)) ^ 2 + th ^ 2 * (1 / (1 + bb))) = 1 / (bb + th ^ 2 + th ^ 2 / bb) := by
  field_simp
  ring

/-- With τ/Δt = cc/(1−cc), the second-order coefficient of the density lag, τ(τ + Δt/2), equals cc·(1+cc)/(2(1−cc)²) in units of Δt². -/
theorem second_order_lag_coefficient_in_terms_of_contraction_factor (cc : ℝ) (hcc : 0 < cc) (hne : 1 - cc ≠ 0) (hne1 : 2 * (1 - cc) ^ 2 ≠ 0) :
    cc / (1 - cc) * (cc / (1 - cc) + 1 / 2) = cc * (1 + cc) / (2 * (1 - cc) ^ 2) := by
  field_simp
  ring

/-- With a converged density, one velocity Verlet step of the harmonic mode conserves the scaled modified energy: vn² + (1 − th²/4)·qn² = vv² + (1 − th²/4)·qq². -/
theorem verlet_step_conserves_modified_energy (th qq vv qn vn : ℝ) (hth : 0 < th) (hqq : 0 < qq) (hvv : 0 < vv)
    (eqn : qn = qq + th * vv - th ^ 2 * qq / 2) (evn : vn = vv - th * (qq + qn) / 2) :
    vn ^ 2 + (1 - th ^ 2 / 4) * qn ^ 2 = vv ^ 2 + (1 - th ^ 2 / 4) * qq ^ 2 := by
  subst evn eqn
  ring

/-- At z = 1 the characteristic cubic equals th²·(1−cc). -/
theorem characteristic_cubic_at_one (cc th ka : ℝ) (hcc : 0 < cc) (hth : 0 < th) (hka : 0 < ka) :
    ((1 - 1) ^ 2 + th ^ 2 * 1) * (1 - cc) + ka * th ^ 2 * cc * 1 * (1 - 1) = th ^ 2 * (1 - cc) := by
  ring

/-- At z = −1 the characteristic cubic equals 2·ka·th²·cc − (1+cc)(4−th²). -/
theorem characteristic_cubic_at_minus_one (cc th ka : ℝ) (hcc : 0 < cc) (hth : 0 < th) (hka : 0 < ka) :
    (((-1) - 1) ^ 2 + th ^ 2 * (-1)) * ((-1) - cc) + ka * th ^ 2 * cc * (-1) * ((-1) - 1) = 2 * ka * th ^ 2 * cc - (1 + cc) * (4 - th ^ 2) := by
  ring

/-- The constant coefficient co0 = P(0) of the characteristic cubic equals −cc. -/
theorem characteristic_cubic_constant_coefficient (cc th ka co0 : ℝ) (hcc : 0 < cc) (hth : 0 < th) (hka : 0 < ka)
    (eco0 : co0 = ((0 - 1) ^ 2 + th ^ 2 * 0) * (0 - cc) + ka * th ^ 2 * cc * 0 * (0 - 1)) :
    co0 = -cc := by
  subst eco0
  ring

/-- The expression 2/√(1 + 2·ka·cc/(1+cc)) for the stability limit of th has derivative −2·ka with respect to cc at cc = 0. -/
theorem stability_limit_slope_at_full_convergence (ka : ℝ) (hka : 0 < ka) (hne : √(1 + 2 * ka * 0 / (1 + 0)) ≠ 0) :
    deriv (fun cc ↦ 2 / √(1 + 2 * ka * cc / (1 + cc))) 0 = (-2) * ka := by
  have hder : HasDerivAt (fun cc ↦ 2 / √(1 + 2 * ka * cc / (1 + cc))) _ 0 :=
    (hasDerivAt_const _ 2).fun_div (((((hasDerivAt_id' _).const_mul (2 * ka)).fun_div ((hasDerivAt_id' _).const_add 1) (by positivity)).const_add 1).sqrt (by positivity)) (by positivity)
  rw [hder.deriv]
  norm_num

end DensityLagInBornOppenheimerDynamics
